import Mathlib

/-!
# Deal–Grove oxidation and the excess thickness of forward Euler steps

An oxide layer grows thermally by the Deal–Grove law dx/dt = b/(a + 2x), with a and b positive and constant in time. This growth is also computed numerically with forward Euler steps, which give too thick an oxide.

The initial thickness is u, and xsol is the thickness from the integrated law after the oxidation time tau. For a single Euler step, tau is instead the step length, x the thickness before the step and ds the thickness increment.

For the excess of a whole run, x is the thickness from the integrated law and fr = b/(a + 2x) the growth rate there. The coefficient ecoef is the limit of the excess (Euler thickness minus x) divided by the step length, for ever more equal steps in a fixed total time.
-/

open Real

namespace DealGroveOxidationAndTheExcess

/-- The time derivative of the square-root formula for the oxide thickness equals the Deal–Grove growth rate at that thickness. -/
theorem oxide_thickness_satisfies_deal_grove_law (a b u tau xsol : ℝ) (ha : 0 < a) (hb : 0 < b) (hu : 0 < u) (htau : 0 < tau)
    (hne : a + 2 * xsol ≠ 0) (exsol : xsol = (-a) / 2 + √((u + a / 2) ^ 2 + b * tau)) :
    deriv (fun tau ↦ (-a) / 2 + √((u + a / 2) ^ 2 + b * tau)) tau = b / (a + 2 * xsol) := by
  subst exsol
  have hder : HasDerivAt (fun tau ↦ (-a) / 2 + √((u + a / 2) ^ 2 + b * tau)) _ tau :=
    ((((hasDerivAt_id' _).const_mul b).const_add ((u + a / 2) ^ 2)).sqrt (by positivity)).const_add ((-a) / 2)
  rw [hder.deriv]
  ring

/-- In one forward Euler step, the quantity x² + a·x grows by b·tau plus the square of the thickness increment. -/
theorem euler_step_surplus_eq_increment_sq (a b x tau ds : ℝ) (ha : 0 < a) (hb : 0 < b) (hx : 0 < x) (htau : 0 < tau)
    (eds : ds = b * tau / (a + 2 * x)) :
    (x + ds) ^ 2 + a * (x + ds) - x ^ 2 - a * x = b * tau + ds ^ 2 := by
  subst eds
  field_simp
  ring

/-- The growth rate times the derivative of the excess coefficient with respect to thickness equals the thickness derivative of the growth rate times the coefficient, minus half the product of the growth rate and its thickness derivative. -/
theorem excess_coefficient_differential_equation (a b x u ecoef fr : ℝ) (ha : 0 < a) (hb : 0 < b) (hx : 0 < x) (hu : 0 < u)
    (eecoef : ecoef = b / (2 * (a + 2 * x)) * log ((a + 2 * x) / (a + 2 * u)))
    (efr : fr = b / (a + 2 * x)) :
    fr * deriv (fun x ↦ b / (2 * (a + 2 * x)) * log ((a + 2 * x) / (a + 2 * u))) x = deriv (fun x ↦ b / (a + 2 * x)) x * ecoef - fr * deriv (fun x ↦ b / (a + 2 * x)) x / 2 := by
  subst efr eecoef
  have hder1 : HasDerivAt (fun x ↦ b / (2 * (a + 2 * x)) * log ((a + 2 * x) / (a + 2 * u))) _ x :=
    ((hasDerivAt_const _ b).fun_div ((((hasDerivAt_id' _).const_mul 2).const_add a).const_mul 2) (by positivity)).fun_mul (((((hasDerivAt_id' _).const_mul 2).const_add a).div_const (a + 2 * u)).log (by positivity))
  have hder2 : HasDerivAt (fun x ↦ b / (a + 2 * x)) _ x :=
    (hasDerivAt_const _ b).fun_div (((hasDerivAt_id' _).const_mul 2).const_add a) (by positivity)
  rw [hder1.deriv, hder2.deriv]
  field_simp
  ring

end DealGroveOxidationAndTheExcess
